import Mathlib

/-!
# Radiative recombination on a bare ion: capture into one shell

A nonrelativistic electron of kinetic energy en is captured by a bare, infinitely heavy ion of charge number z into the shell with principal quantum number q, emitting one photon of energy hν = en + z²·r/q². Here r is the Rydberg energy and mc2 the rest energy of the electron. In the theorems q is any positive real number.

Two relations are taken as premises. Kramers' photoionisation cross section of the shell is σ_ph = A·(q/z²)·(z²·r/(q²·hν))³, where A is its constant prefactor, an area. The Milne relation is σ_rec = (g_n/g_ion)·(hν)²/(2·mc2·en)·σ_ph, with statistical weights g_n = 2q² for the shell and g_ion = 1 for the bare ion.

The parameter η is the positive root of η² = z²·r/en; it is written y in the second theorem.
-/

open Real

namespace RadiativeRecombinationOnABareIon

/-- Kramers' photoionisation cross section, inserted into the Milne relation, gives the recombination cross section σ_rec = (A·r/mc2)·η⁴/(q·(q² + η²)), with η² = z²·r/en. -/
theorem recombination_cross_section_from_milne_and_kramers (q en z r mc2 A : ℝ) (hq : 0 < q) (hen : 0 < en) (hz : 0 < z) (hr : 0 < r)
    (hmc2 : 0 < mc2) (hA : 0 < A) :
    2 * q ^ 2 * (en + z ^ 2 * r / q ^ 2) ^ 2 / (2 * mc2 * en) * A * q / z ^ 2 * (z ^ 2 * r / q ^ 2 / (en + z ^ 2 * r / q ^ 2)) ^ 3 = A * r / mc2 * (z ^ 2 * r / en) ^ 2 / (q * (q ^ 2 + z ^ 2 * r / en)) := by
  field_simp

/-- The factor η²/(q·(q² + η²)) in the recombination cross section of shell q equals the difference 1/q − q/(q² + η²). -/
theorem shell_factor_partial_fractions (q y : ℝ) (hq : 0 < q) (hy : 0 < y) :
    y ^ 2 / (q * (q ^ 2 + y ^ 2)) = 1 / q - q / (q ^ 2 + y ^ 2) := by
  field_simp
  ring

end RadiativeRecombinationOnABareIon
